import Mathlib

/-!
# Dember photovoltage of an illuminated silicon wafer

A thick silicon wafer at open circuit is lit on one face. Excess electrons and holes, equal in density, diffuse inward, and their unequal mobilities give rise to the Dember voltage, the potential of the lit face minus that of the dark interior:

vs · (bs − 1)/(bs + 1) · log(1 + (bs + 1) · ds/(bs · ns + ps)).

Here ds is the excess carrier density at the lit face, ns and ps are the electron and hole densities in the dark, bs is the electron mobility divided by the hole mobility, and vs is the thermal voltage kT/q.

The premises are a one-dimensional steady state, nondegenerate carriers, uniform doping, temperature and mobilities, local neutrality without trapped charge, no band bending at the face in the dark, and an excess density that vanishes deep inside.
-/

open Real

namespace DemberPhotovoltageOfAnIlluminatedSilicon

/-- The derivative of the Dember voltage with respect to the excess density at the lit face is vs · (bs − 1) divided by bs · (ns + ds) + ps + ds. -/
theorem deriv_dember_voltage_wrt_excess_density (ds ns ps vs bs : ℝ) (hds : 0 < ds) (hns : 0 < ns) (hps : 0 < ps) (hvs : 0 < vs)
    (hbs : 0 < bs) :
    deriv (fun ds ↦ vs * (bs - 1) / (bs + 1) * log (1 + (bs + 1) * ds / (bs * ns + ps))) ds = vs * (bs - 1) / (bs * (ns + ds) + ps + ds) := by
  have hder : HasDerivAt (fun ds ↦ vs * (bs - 1) / (bs + 1) * log (1 + (bs + 1) * ds / (bs * ns + ps))) _ ds :=
    (((((hasDerivAt_id' _).const_mul (bs + 1)).div_const (bs * ns + ps)).const_add 1).log (by positivity)).const_mul (vs * (bs - 1) / (bs + 1))
  rw [hder.deriv]
  field_simp
  ring

/-- Inverting the mobility ratio and swapping the dark electron and hole densities reverses the sign of the Dember voltage, in units of the thermal voltage, and keeps its magnitude. -/
theorem dember_voltage_neg_of_carrier_exchange (ds ns ps bs : ℝ) (hds : 0 < ds) (hns : 0 < ns) (hps : 0 < ps) (hbs : 0 < bs) :
    (bs - 1) / (bs + 1) * log (1 + (bs + 1) * ds / (bs * ns + ps)) = (-(1 / bs - 1)) / (1 / bs + 1) * log (1 + (1 / bs + 1) * ds / (ps / bs + ns)) := by
  field_simp
  ring

end DemberPhotovoltageOfAnIlluminatedSilicon
